import Mathlib

/-!
# Steady adatom density on a mask stripe between two growth windows

A long mask stripe of width w lies between two growing windows. Adatoms arrive uniformly from the gas at the rate flx per area and time, diffuse independently on the mask with the constant diffusion coefficient Dd, and desorb after the mean time tau. Both window edges are perfect sinks, so the adatom density vanishes there. No nuclei are present on the mask.

With x measured from the middle of the stripe across its width, the steady number of adatoms per area is n(x) = flx·tau·(1 − cosh(x/√(Dd·tau))/cosh(w/(2√(Dd·tau)))). The product flx·tau is the density at which arrival and desorption balance without diffusion. Lm = √(Dd·tau) is the diffusion length on the mask.
-/

open Real

namespace SteadyAdatomDensityOnAMask

/-- At the window edge x = w/2, the steady density profile falls short of flx·tau by exactly flx·tau. The adatom density given by the profile is therefore zero there. -/
theorem density_shortfall_at_window_edge (w Dd tau flx : ℝ) (hw : 0 < w) (hDd : 0 < Dd) (htau : 0 < tau) (hflx : 0 < flx) :
    flx * tau - flx * tau * (1 - cosh (w / 2 / √(Dd * tau)) / cosh (w / (2 * √(Dd * tau)))) = flx * tau := by
  field_simp
  ring

/-- In the middle of the stripe, at x = 0, the steady profile gives the adatom density flx·tau·(1 − 1/cosh(w/(2·Lm))). -/
theorem steady_density_at_stripe_center (w Dd tau flx Lm : ℝ) (hw : 0 < w) (hDd : 0 < Dd) (htau : 0 < tau) (hflx : 0 < flx)
    (eLm : Lm = √(Dd * tau)) :
    flx * tau * (1 - cosh (0 / √(Dd * tau)) / cosh (w / (2 * √(Dd * tau)))) = flx * tau * (1 - 1 / cosh (w / (2 * Lm))) := by
  subst eLm
  norm_num

end SteadyAdatomDensityOnAMask
